import Mathlib

/-!
# Bound charge and equivalent oxide thickness of a linearly graded dielectric

A planar dielectric without free charge lies between two metal electrodes at depths x = 0 and x = t. Its response is linear and local, and its relative permittivity k changes linearly with the depth x, from a at x = 0 to b at x = t. The permittivity gradient is g = (b − a)/t, so k = a + g·x.

The electrode at x = 0 carries the free charge σ per unit area. The displacement equals σ everywhere in the dielectric, the polarization is P = σ(1 − 1/k), and the bound charge density is −dP/dx.

The equivalent oxide thickness EOT is the thickness of a uniform layer of fixed relative permittivity k_ref with the same capacitance per unit area. For the linear profile, EOT/(k_ref·t) = log(b/a)/(b − a), where log is the natural logarithm. The logarithmic mean of the end permittivities is L = (b − a)/log(b/a).
-/

open Real

namespace BoundChargeAndEquivalentOxideThickness

/-- For a permittivity a + g·x that increases with depth, the bound charge density divided by σ is −g/(a + g·x)². -/
theorem bound_charge_density_of_linear_profile (a g x : ℝ) (ha : 0 < a) (hg : 0 < g) (hx : 0 < x) :
    -deriv (fun x ↦ 1 - 1 / (a + g * x)) x = (-g) / (a + g * x) ^ 2 := by
  have hder : HasDerivAt (fun x ↦ 1 - 1 / (a + g * x)) _ x :=
    ((hasDerivAt_const _ 1).fun_div (((hasDerivAt_id' _).const_mul g).const_add a) (by positivity)).const_sub 1
  rw [hder.deriv]
  ring

/-- For unequal end permittivities and fixed t, the logarithmic sensitivity of the equivalent oxide thickness to a, ∂ ln EOT/∂ ln a, is −(L − a)/(b − a). -/
theorem log_sensitivity_of_eot_to_permittivity_a (a b : ℝ) (ha : 0 < a) (hb : 0 < b) (hne : b - a ≠ 0) (hne1 : log (b / a) ≠ 0) :
    a * deriv (fun a ↦ log (log (b / a) / (b - a))) a = (-((b - a) / log (b / a) - a)) / (b - a) := by
  have hder : HasDerivAt (fun a ↦ log (log (b / a) / (b - a))) _ a :=
    ((((hasDerivAt_const _ b).fun_div (hasDerivAt_id' _) (by positivity)).log (by positivity)).fun_div ((hasDerivAt_id' _).const_sub b) hne).log (by positivity)
  rw [hder.deriv]
  field_simp
  ring

/-- For unequal end permittivities and fixed t, the logarithmic sensitivity of the equivalent oxide thickness to b, ∂ ln EOT/∂ ln b, is −(b − L)/(b − a). -/
theorem log_sensitivity_of_eot_to_permittivity_b (a b : ℝ) (ha : 0 < a) (hb : 0 < b) (hne : b - a ≠ 0) (hne1 : log (b / a) ≠ 0) :
    b * deriv (fun b ↦ log (log (b / a) / (b - a))) b = (-(b - (b - a) / log (b / a))) / (b - a) := by
  have hder : HasDerivAt (fun b ↦ log (log (b / a) / (b - a))) _ b :=
    ((((hasDerivAt_id' _).div_const a).log (by positivity)).fun_div ((hasDerivAt_id' _).sub_const a) hne).log (by positivity)
  rw [hder.deriv]
  field_simp
  ring

end BoundChargeAndEquivalentOxideThickness
